import Mathlib

/-!
# The wurtzite–rocksalt enthalpy gap of Zn₁₋ₓMgₓO in a two-site model

Zn₁₋ₓMgₓO is compared in the wurtzite and rocksalt structures. The gap is the rocksalt minus the wurtzite enthalpy per cation at fixed pressure; a positive gap favours wurtzite. Two equivalent cation sites independently hold Mg with probability x and Zn otherwise. The Zn–Zn, Zn–Mg and Mg–Mg pairs have composition-independent gaps a, g and −b, with a, b > 0 and g of either sign. The mean gap is dH = a(1−x)² + 2gx(1−x) − bx². A structure's mixing parameter is the coefficient of x(1−x) in its mixing enthalpy; wg = 2g − a + b is the rocksalt minus the wurtzite mixing parameter. Further, sq = √(g² + ab), and r = x/(1−x) is the Mg-to-Zn ratio. In a separate three-site example, u > 0 is the gap of three Zn atoms.
-/

open Real

namespace TheWurtziteRocksaltEnthalpyGapOf

/-- At the Mg fraction x = r/(1+r), the two-site gap equals (a + 2gr − br²)/(1+r)². -/
theorem gap_in_terms_of_mg_to_zn_ratio (a b r g : ℝ) (ha : 0 < a) (hb : 0 < b) (hr : 0 < r) :
    a * (1 - r / (1 + r)) ^ 2 + 2 * g * (r / (1 + r)) * (1 - r / (1 + r)) - b * (r / (1 + r)) ^ 2 = (a + 2 * g * r - b * r ^ 2) / (1 + r) ^ 2 := by
  field_simp
  ring

/-- The two-site gap is the straight line a(1−x) − bx between the end members plus the mixing term wg·x(1−x). -/
theorem gap_eq_linear_interpolation_plus_mixing_term (x a b g dH wg : ℝ) (hx : 0 < x) (ha : 0 < a) (hb : 0 < b)
    (edH : dH = a * (1 - x) ^ 2 + 2 * g * x * (1 - x) - b * x ^ 2) (ewg : wg = 2 * g - a + b) :
    dH = a * (1 - x) - b * x + wg * x * (1 - x) := by
  subst ewg edH
  ring

/-- The two-site gap is the negative of the quadratic wg·x² + (a + b − wg)x − a. -/
theorem gap_eq_neg_crossover_quadratic (x a b g dH wg : ℝ) (hx : 0 < x) (ha : 0 < a) (hb : 0 < b)
    (edH : dH = a * (1 - x) ^ 2 + 2 * g * x * (1 - x) - b * x ^ 2) (ewg : wg = 2 * g - a + b) :
    dH = -(wg * x ^ 2 + (a + b - wg) * x - a) := by
  subst ewg edH
  ring

/-- The discriminant (a + b − wg)² + 4a·wg of the quadratic wg·x² + (a + b − wg)x − a equals 4·sq². -/
theorem crossover_discriminant_eq_four_sq_squared (a b g sq wg : ℝ) (ha : 0 < a) (hb : 0 < b) (esq : sq = √(g ^ 2 + a * b))
    (ewg : wg = 2 * g - a + b) :
    4 * sq ^ 2 = (a + b - wg) ^ 2 + 4 * a * wg := by
  subst ewg esq
  rw [Real.sq_sqrt (by positivity)]
  ring

/-- The difference sq² − (a − g)² equals the Zn–Zn gap a times the difference wg of the mixing parameters. -/
theorem difference_of_squares_eq_zn_gap_mul_mixing_difference (a b g sq wg : ℝ) (ha : 0 < a) (hb : 0 < b) (esq : sq = √(g ^ 2 + a * b))
    (ewg : wg = 2 * g - a + b) :
    sq ^ 2 - (a - g) ^ 2 = a * wg := by
  subst ewg esq
  rw [Real.sq_sqrt (by positivity)]
  ring

/-- The derivative of the two-site gap with respect to the Mg fraction x, taken at pure ZnO (x = 0), is wg − a − b. -/
theorem initial_slope_of_gap (a b g wg : ℝ) (ha : 0 < a) (hb : 0 < b) (ewg : wg = 2 * g - a + b) :
    deriv (fun x ↦ a * (1 - x) ^ 2 + 2 * g * x * (1 - x) - b * x ^ 2) 0 = wg - a - b := by
  subst ewg
  have hder : HasDerivAt (fun x ↦ a * (1 - x) ^ 2 + 2 * g * x * (1 - x) - b * x ^ 2) _ 0 :=
    (((((hasDerivAt_id' _).const_sub 1).fun_pow 2).const_mul a).fun_add (((hasDerivAt_id' _).const_mul (2 * g)).fun_mul ((hasDerivAt_id' _).const_sub 1))).fun_sub (((hasDerivAt_id' _).fun_pow 2).const_mul b)
  rw [hder.deriv]
  ring

/-- The parabola with end values a and −b and the doubled mixing coefficient 2·wg takes the value g, the gap of the Zn–Mg pair, at x = 1/2. -/
theorem doubled_mixing_parabola_gives_mixed_gap_at_half (a b g : ℝ) (ha : 0 < a) (hb : 0 < b) :
    a * (1 - 1 / 2) - b * (1 / 2) + 2 * (2 * g - a + b) * (1 / 2) * (1 - 1 / 2) = g := by
  ring

/-- For three independently occupied sites with gaps u, −7u/6, 7u/6 and −u for zero, one, two and three Mg atoms, the mean gap factorises as (u/2)(1 − 3x)(1 − 2x)(2 − 3x). -/
theorem three_site_gap_factorisation (x u : ℝ) (hx : 0 < x) (hu : 0 < u) :
    u * (1 - x) ^ 3 + 3 * ((-7) * u / 6) * x * (1 - x) ^ 2 + 3 * (7 * u / 6) * x ^ 2 * (1 - x) - u * x ^ 3 = u / 2 * (1 - 3 * x) * (1 - 2 * x) * (2 - 3 * x) := by
  ring

end TheWurtziteRocksaltEnthalpyGapOf
